import Mathlib

/-!
# Suppressor Coverage on a Growing Metal Surface

A polypropylene glycol suppressor adsorbs on the free sites of a growing metal surface and is lost only through burial by the growth. The coverage x, the fraction of adsorption sites occupied, is uniform. The growth speed is linear in x, from v₀ on the bare surface to v₁ < v₀ on the fully covered one. Growth by a thickness dh removes the coverage q·x·dh. Suppressor adsorbs at the rate k·c·(1 − x), with c its fixed concentration at the interface; the potential is fixed too, and k, q, v₀ and v₁ are positive constants.

Rates are scaled by q·v₀. Then a = k·c/(q·v₀), r = v₁/v₀, and g is the net rate dx/dτ in the scaled time τ = q·v₀·t, that is, scaled adsorption minus scaled burial. D is the discriminant of g as a quadratic in x.
-/

open Real

namespace SuppressorCoverageOnAGrowingMetal

/-- The net rate of coverage change, scaled adsorption minus scaled burial, is a quadratic in the coverage with constant term a, linear coefficient −(1 + a) and leading coefficient 1 − r. -/
theorem net_coverage_rate_eq_quadratic (x a r g : ℝ) (hx : 0 < x) (ha : 0 < a) (hr : 0 < r)
    (eg : g = a * (1 - x) - x * (1 - x + r * x)) :
    g = a - (1 + a) * x + (1 - r) * x ^ 2 := by
  subst eg
  ring

/-- At full coverage, the scaled net rate of coverage change equals −r. -/
theorem net_coverage_rate_at_full_coverage (a r : ℝ) (ha : 0 < a) (hr : 0 < r) :
    a * (1 - 1) - 1 * (1 - 1 + r * 1) = -r := by
  ring

/-- The discriminant written as (1 − a)² + 4ar equals (1 + a)² − 4a(1 − r), its form in terms of the coefficients of the quadratic. -/
theorem discriminant_eq_coefficient_form (a r D : ℝ) (ha : 0 < a) (hr : 0 < r) (eD : D = (1 - a) ^ 2 + 4 * a * r) :
    (1 + a) ^ 2 - 4 * a * (1 - r) = D := by
  subst eD
  ring

/-- The derivative of the scaled burial rate with respect to the coverage x is 1 − 2(1 − r)x. -/
theorem deriv_burial_rate_wrt_coverage (x r : ℝ) (hx : 0 < x) (hr : 0 < r) :
    deriv (fun x ↦ x * (1 - x + r * x)) x = 1 - 2 * (1 - r) * x := by
  have hder : HasDerivAt (fun x ↦ x * (1 - x + r * x)) _ x :=
    (hasDerivAt_id' _).fun_mul (((hasDerivAt_id' _).const_sub 1).fun_add ((hasDerivAt_id' _).const_mul r))
  rw [hder.deriv]
  ring

end SuppressorCoverageOnAGrowingMetal
